import Mathlib

/-!
# Effective permittivity of a porous film in the symmetric grain model

A porous film consists of a solid skeleton and air, both treated as spherical grains in a uniform medium that has the film's permittivity k. Permittivities are relative and static, with 1 for air. The field far from a grain is uniform and has size 1.

A grain has radius a, and th is the angle from the field direction. Grain materials of permittivity q1 and q2 fill the volume fractions f and 1 − f. S1 is the volume-weighted mean of (qᵢ − k)/(qᵢ + 2k).

The skeleton has permittivity m, and p is the porosity (volume fraction of air). cond is the same mean for skeleton and air; self-consistency requires cond = 0. Further, b = (2 − 3p)m + 3p − 1 and qk = 2k² − bk − m. pk is the porosity expressed through k, lay1 the permittivity of layers along the field, and ke the positive root of qk.
-/

open Real

namespace EffectivePermittivityOfAPorousFilm

/-- At the surface of a spherical grain, the potential of the uniform inner field 3k/(q1 + 2k) equals the outer potential, which is that of the far field plus a dipole term. -/
theorem potential_continuous_at_grain_surface (a th k q1 : ℝ) (ha : 0 < a) (hth : 0 < th) (hk : 0 < k) (hq1 : 0 < q1) :
    (-(3 * k / (q1 + 2 * k))) * a * cos th = (-a) * cos th + a ^ 3 * (q1 - k) / (q1 + 2 * k) * cos th / a ^ 2 := by
  field_simp
  ring

/-- The displacements in the grains of two materials, averaged by volume fraction, give k(1 + 2·S1) in units of ε₀ times the far field. -/
theorem mean_grain_displacement_eq (k f q1 q2 S1 : ℝ) (hk : 0 < k) (hf : 0 < f) (hq1 : 0 < q1) (hq2 : 0 < q2)
    (eS1 : S1 = f * (q1 - k) / (q1 + 2 * k) + (1 - f) * (q2 - k) / (q2 + 2 * k)) :
    f * q1 * 3 * k / (q1 + 2 * k) + (1 - f) * q2 * 3 * k / (q2 + 2 * k) = k * (1 + 2 * S1) := by
  subst eS1
  field_simp
  ring

/-- Multiplying −cond by (m + 2k)(1 + 2k) turns it into the quadratic 2k² − bk − m. -/
theorem self_consistency_cleared_of_fractions (k m p cond b qk : ℝ) (hk : 0 < k) (hm : 0 < m) (hp : 0 < p)
    (econd : cond = (1 - p) * (m - k) / (m + 2 * k) + p * (1 - k) / (1 + 2 * k))
    (eb : b = (2 - 3 * p) * m + 3 * p - 1) (eqk : qk = 2 * k ^ 2 - b * k - m) :
    (-cond) * (m + 2 * k) * (1 + 2 * k) = qk := by
  subst eqk eb econd
  field_simp
  ring

/-- At the permittivity of air, k = 1, the quadratic 2k² − bk − m has the value −3(1 − p)(m − 1). -/
theorem quadratic_at_air_permittivity (m p : ℝ) (hm : 0 < m) (hp : 0 < p) :
    2 * 1 ^ 2 - ((2 - 3 * p) * m + 3 * p - 1) * 1 - m = (-3) * (1 - p) * (m - 1) := by
  ring

/-- At the permittivity of the skeleton, k = m, the quadratic 2k² − bk − m has the value 3pm(m − 1). -/
theorem quadratic_at_skeleton_permittivity (m p : ℝ) (hm : 0 < m) (hp : 0 < p) :
    2 * m ^ 2 - ((2 - 3 * p) * m + 3 * p - 1) * m - m = 3 * p * m * (m - 1) := by
  ring

/-- For the porosity (m − k)(1 + 2k)/(3k(m − 1)), the linear coefficient b equals 2k − m/k, the value for which k is a root of the quadratic. -/
theorem linear_coefficient_at_porosity_for_permittivity (k m pk : ℝ) (hk : 0 < k) (hm : 0 < m) (hne : 3 * k * (m - 1) ≠ 0)
    (epk : pk = (m - k) * (1 + 2 * k) / (3 * k * (m - 1))) :
    (2 - 3 * pk) * m + 3 * pk - 1 = 2 * k - m / k := by
  subst epk
  grind

/-- The formula for the porosity that belongs to a given film permittivity yields (m + 1)/(3(m − 1)) when the film has half the permittivity of the skeleton. -/
theorem porosity_halving_skeleton_permittivity (m : ℝ) (hm : 0 < m) (hne : 3 * (m / 2) * (m - 1) ≠ 0) (hne1 : 3 * (m - 1) ≠ 0) :
    (m - m / 2) * (1 + 2 * (m / 2)) / (3 * (m / 2) * (m - 1)) = (m + 1) / (3 * (m - 1)) := by
  field_simp
  ring

/-- At the permittivity (1 − p)m + p of layers along the field, the quadratic 2k² − bk − m has the value p(1 − p)(m − 1)². -/
theorem quadratic_at_parallel_layer_permittivity (m p lay1 : ℝ) (hm : 0 < m) (hp : 0 < p) (elay1 : lay1 = (1 - p) * m + p) :
    2 * lay1 ^ 2 - ((2 - 3 * p) * m + 3 * p - 1) * lay1 - m = p * (1 - p) * (m - 1) ^ 2 := by
  subst elay1
  ring

/-- The derivative of the film permittivity ke with respect to the skeleton permittivity m, at fixed porosity, is (1 + (2 − 3p)ke)/√(b² + 8m). -/
theorem deriv_film_permittivity_wrt_skeleton_permittivity (m p b ke : ℝ) (hm : 0 < m) (hp : 0 < p) (hne : √(b ^ 2 + 8 * m) ≠ 0)
    (eb : b = (2 - 3 * p) * m + 3 * p - 1) (eke : ke = (b + √(b ^ 2 + 8 * m)) / 4) :
    deriv (fun m ↦ ((2 - 3 * p) * m + 3 * p - 1 + √(((2 - 3 * p) * m + 3 * p - 1) ^ 2 + 8 * m)) / 4) m = (1 + (2 - 3 * p) * ke) / √(b ^ 2 + 8 * m) := by
  subst eke eb
  have hder : HasDerivAt (fun m ↦ ((2 - 3 * p) * m + 3 * p - 1 + √(((2 - 3 * p) * m + 3 * p - 1) ^ 2 + 8 * m)) / 4) _ m :=
    (((((hasDerivAt_id' _).const_mul (2 - 3 * p)).add_const (3 * p)).sub_const 1).fun_add (((((((hasDerivAt_id' _).const_mul (2 - 3 * p)).add_const (3 * p)).sub_const 1).fun_pow 2).fun_add ((hasDerivAt_id' _).const_mul 8)).sqrt (by positivity))).div_const 4
  rw [hder.deriv]
  field_simp
  ring

end EffectivePermittivityOfAPorousFilm
